import Mathlib

/-!
# Etch rate of silicon limited by thermal desorption

An etch reaction turns silicon into product molecules, and all silicon leaves the wafer by thermal desorption of this product. A depth d of silicon is removed from an area A. Silicon contains w atoms per volume, each product molecule carries away g silicon atoms, and J is the net number of molecules leaving per area and time.

The greatest possible etch rate, the ceiling, is proportional to the product's vapour pressure divided by the square root of the temperature. The vapour pressure is taken as a constant times exp(−H/th), where th is Boltzmann's constant times the absolute temperature and H > 0 is the constant energy per molecule in this law. The sticking probability does not depend on temperature. Up to constant factors the ceiling is then exp(−H/th)/√th, or √b · exp(−b·H) with b = 1/th.
-/

open Real

namespace EtchRateOfSiliconLimitedBy

/-- The etched depth divided by the time the product molecules need to leave at flux J is the etch rate g·J/w. -/
theorem etch_rate_from_desorption_flux (d A J w g : ℝ) (hd : 0 < d) (hA : 0 < A) (hJ : 0 < J) (hw : 0 < w) (hg : 0 < g) :
    d / (w * A * d / g / (J * A)) = g * J / w := by
  field_simp

/-- The derivative of the logarithm of the ceiling's temperature-dependent factor with respect to th, multiplied by th, equals H/th − 1/2. -/
theorem log_slope_of_ceiling_in_temperature (th H : ℝ) (hth : 0 < th) (hH : 0 < H) :
    th * deriv (fun th ↦ log (exp ((-H) / th) / √th)) th = H / th - 1 / 2 := by
  have hder : HasDerivAt (fun th ↦ log (exp ((-H) / th) / √th)) _ th :=
    (((hasDerivAt_const _ (-H)).fun_div (hasDerivAt_id' _) (by positivity)).exp.fun_div ((hasDerivAt_id' _).sqrt (by positivity)) (by positivity)).log (by positivity)
  rw [hder.deriv]
  field_simp
  rw [Real.sq_sqrt (by positivity)]
  ring

/-- The local activation energy of the ceiling, which is minus the derivative of the logarithm of its temperature-dependent factor with respect to b, equals H − 1/(2b). -/
theorem local_activation_energy_of_ceiling (H b : ℝ) (hH : 0 < H) (hb : 0 < b) :
    -deriv (fun b ↦ log (√b * exp ((-b) * H))) b = H - 1 / (2 * b) := by
  have hder : HasDerivAt (fun b ↦ log (√b * exp ((-b) * H))) _ b :=
    (((hasDerivAt_id' _).sqrt (by positivity)).fun_mul ((hasDerivAt_id' _).fun_neg.mul_const H).exp).log (by positivity)
  rw [hder.deriv]
  field_simp
  rw [Real.sq_sqrt (by positivity)]
  ring

end EtchRateOfSiliconLimitedBy
